import Mathlib

/-!
# Effective emissivity of a wafer facing a reflecting plate

An opaque, grey, diffuse wafer faces a parallel, opaque, grey, diffuse plate. Both surfaces are uniform and unbounded, the gas between them is transparent, and the plate's own emission is set to zero. The wafer has emissivity x, with 0 < x ≤ 1, and the plate has reflectivity r, with 0 ≤ r < 1.

The effective emissivity x / (1 - r * (1 - x)) is the flux leaving the wafer, emitted plus reflected, divided by the blackbody flux at wafer temperature. The flux leaving the plate, divided by the same blackbody flux, is r * x / (1 - r * (1 - x)). The relative sensitivity (1 - r) / (1 - r + r * x) is the derivative of the logarithm of the effective emissivity with respect to the logarithm of x, at fixed r.
-/

open Real

namespace EffectiveEmissivityOfAWaferFacing

/-- The derivative of the effective emissivity with respect to the wafer emissivity, at fixed plate reflectivity, is (1 - g) / (1 - r * (1 - x)), where g is the flux leaving the plate divided by the blackbody flux. -/
theorem deriv_effective_emissivity (x r : ℝ) (hx : 0 < x) (hr : 0 < r) (hne : 1 - r * (1 - x) ≠ 0) :
    deriv (fun x ↦ x / (1 - r * (1 - x))) x = (1 - r * x / (1 - r * (1 - x))) / (1 - r * (1 - x)) := by
  have hder : HasDerivAt (fun x ↦ x / (1 - r * (1 - x))) _ x :=
    (hasDerivAt_id' _).fun_div ((((hasDerivAt_id' _).const_sub 1).const_mul r).const_sub 1) hne
  rw [hder.deriv]
  field_simp

/-- One minus the flux leaving the plate, in units of the blackbody flux, equals (1 - r) / (1 - r + r * x). -/
theorem one_sub_plate_flux_eq_sensitivity (x r : ℝ) (hx : 0 < x) (hr : 0 < r) (hne : 1 - r * (1 - x) ≠ 0)
    (hne1 : 1 - r + r * x ≠ 0) :
    1 - r * x / (1 - r * (1 - x)) = (1 - r) / (1 - r + r * x) := by
  field_simp
  ring

/-- The wafer emissivity times the derivative of the logarithm of the effective emissivity with respect to it, at fixed plate reflectivity, equals (1 - r) / (1 - r + r * x). -/
theorem log_deriv_effective_emissivity_eq_sensitivity (x r : ℝ) (hx : 0 < x) (hr : 0 < r) (hne : 1 - r * (1 - x) ≠ 0)
    (hne1 : 1 - r + r * x ≠ 0) :
    x * deriv (fun x ↦ log (x / (1 - r * (1 - x)))) x = (1 - r) / (1 - r + r * x) := by
  have hder : HasDerivAt (fun x ↦ log (x / (1 - r * (1 - x)))) _ x :=
    ((hasDerivAt_id' _).fun_div ((((hasDerivAt_id' _).const_sub 1).const_mul r).const_sub 1) hne).log (by positivity)
  rw [hder.deriv]
  grind

/-- The derivative of the relative sensitivity with respect to the plate reflectivity, at fixed wafer emissivity, is -x / (1 - r + r * x)². -/
theorem deriv_sensitivity_wrt_reflectivity (x r : ℝ) (hx : 0 < x) (hr : 0 < r) (hne : 1 - r + r * x ≠ 0)
    (hne1 : (1 - r + r * x) ^ 2 ≠ 0) :
    deriv (fun r ↦ (1 - r) / (1 - r + r * x)) r = (-x) / (1 - r + r * x) ^ 2 := by
  have hder : HasDerivAt (fun r ↦ (1 - r) / (1 - r + r * x)) _ r :=
    ((hasDerivAt_id' _).const_sub 1).fun_div (((hasDerivAt_id' _).const_sub 1).fun_add ((hasDerivAt_id' _).mul_const x)) hne
  rw [hder.deriv]
  ring

end EffectiveEmissivityOfAWaferFacing
